import Mathlib

/-!
# Steps toward the Barkas term for a classical oscillator electron

A heavy projectile moves straight at constant speed v and impact parameter b past an electron of mass m, initially at rest and bound as a classical undamped oscillator of angular frequency om0. Their Coulomb attraction is Q/distance². The Barkas term is the energy transfer cubic in Q, namely Q³w/(m²v⁴b³), where w depends on xs = om0·b/v.

In units of b, the projectile is at (1, s), with s = v·time/b, and the electron at (0, y), y being its displacement along the track. Forces are in units of Q/b².

The factor w is 4/π times a principal-value integral over k, the Fourier variable conjugate to s, and qs = xs − k. In the small-argument form of its subtracted integrand, lk and lq stand for ln|k| and ln|qs|. The small-xs value w ≈ 3π·xs is taken as given.
-/

open Real

namespace StepsTowardTheBarkasTermFor

/-- The derivative of the transverse Coulomb force on the electron with respect to its displacement y along the track is 3s/(1 + s²)^(5/2) at y = 0. -/
theorem transverse_force_deriv_along_track (s : ℝ) (hne : (√((1 - 0) ^ 2 + (s - 0) ^ 2)) ^ 3 ≠ 0) (hne1 : (√(1 + s ^ 2)) ^ 5 ≠ 0) :
    deriv (fun y ↦ (1 - 0) / (√((1 - 0) ^ 2 + (s - y) ^ 2)) ^ 3) 0 = 3 * s / (√(1 + s ^ 2)) ^ 5 := by
  have hder : HasDerivAt (fun y ↦ (1 - 0) / (√((1 - 0) ^ 2 + (s - y) ^ 2)) ^ 3) _ 0 :=
    (hasDerivAt_const _ (1 - 0)).fun_div ((((((hasDerivAt_id' _).const_sub s).fun_pow 2).const_add ((1 - 0) ^ 2)).sqrt (by positivity)).fun_pow 3) (by positivity)
  rw [hder.deriv]
  field_simp
  ring

/-- The derivative of the longitudinal Coulomb force on the electron with respect to its displacement y along the track is (2s² − 1)/(1 + s²)^(5/2) at y = 0. -/
theorem longitudinal_force_deriv_along_track (s : ℝ) (hne : (√((1 - 0) ^ 2 + (s - 0) ^ 2)) ^ 3 ≠ 0) (hne1 : (√(1 + s ^ 2)) ^ 5 ≠ 0) :
    deriv (fun y ↦ (s - y) / (√((1 - 0) ^ 2 + (s - y) ^ 2)) ^ 3) 0 = (2 * s ^ 2 - 1) / (√(1 + s ^ 2)) ^ 5 := by
  have hder : HasDerivAt (fun y ↦ (s - y) / (√((1 - 0) ^ 2 + (s - y) ^ 2)) ^ 3) _ 0 :=
    ((hasDerivAt_id' _).const_sub s).fun_div ((((((hasDerivAt_id' _).const_sub s).fun_pow 2).const_add ((1 - 0) ^ 2)).sqrt (by positivity)).fun_pow 3) (by positivity)
  rw [hder.deriv]
  grind

/-- For positive k and xs and nonzero denominators, the logarithmic terms of the small-argument integrand of w split into (lq − lk)/2 − xs·lq/(2xs − qs) + (xs·k − xs²/2)·lk/(xs² − k²). The identity holds for any real lq and lk. -/
theorem integrand_log_terms_partial_fractions (k xs lq lk qs : ℝ) (hk : 0 < k) (hxs : 0 < xs) (hne : xs ^ 2 - k ^ 2 ≠ 0)
    (hne1 : 2 * xs - qs ≠ 0) (eqs : qs = xs - k) :
    ((-qs ^ 2) * lq / 2 + (xs * k - k ^ 2 / 2) * lk) / (xs ^ 2 - k ^ 2) - lk = (lq - lk) / 2 - xs * lq / (2 * xs - qs) + (xs * k - xs ^ 2 / 2) * lk / (xs ^ 2 - k ^ 2) := by
  subst eqs
  grind

/-- For positive b, v, m, Q and om0, the cubic energy transfer Q³w/(m²v⁴b³) with w = 3π·om0·b/v inserted equals (3π/2)·Q·om0/(mv³) times the leading Rutherford energy transfer 2Q²/(mv²b²). -/
theorem barkas_term_as_multiple_of_rutherford_transfer (b v m Q om0 : ℝ) (hb : 0 < b) (hv : 0 < v) (hm : 0 < m) (hQ : 0 < Q) (hom0 : 0 < om0) :
    Q ^ 3 / (m ^ 2 * v ^ 4 * b ^ 3) * 3 * π * om0 * b / v = 3 * π / 2 * (Q * om0 / (m * v ^ 3)) * 2 * Q ^ 2 / (m * v ^ 2 * b ^ 2) := by
  field_simp

end StepsTowardTheBarkasTermFor
